import Mathlib

/-!
# Coverage dependence of SiCl₂ desorption from a partly chlorinated silicon surface

Each site of a silicon surface is either a monochloride, SiCl, or bare, independently of the others. Two neighbouring monochlorides react to form SiCl₂ and a freed Si atom. This atom either recombines with the SiCl₂ or escapes to a bare site among a fixed number of acceptor sites outside the pair. SiCl₂ desorbs only after an escape, and the rate constants do not depend on coverage.

The chlorine coverage th is the fraction of sites that are SiCl. The ratio r is the escape rate to one bare acceptor site divided by the recombination rate. At fixed rate constants, the desorption rate is proportional to th²(1 − th) in the limit of fast recombination, and to th²(1 − th)(1 + r + r·th) for two acceptor sites at any r > 0.
-/

open Real

namespace CoverageDependenceOfSiclDesorptionFrom

/-- In the limit of fast recombination, the coverage factor th²(1 − th) of the desorption rate has the derivative th(2 − 3th) with respect to the chlorine coverage th. -/
theorem deriv_coverage_factor_fast_recombination (th : ℝ) (hth : 0 < th) :
    deriv (fun th ↦ th ^ 2 * (1 - th)) th = th * (2 - 3 * th) := by
  have hder : HasDerivAt (fun th ↦ th ^ 2 * (1 - th)) _ th :=
    ((hasDerivAt_id' _).fun_pow 2).fun_mul ((hasDerivAt_id' _).const_sub 1)
  rw [hder.deriv]
  ring

/-- For two acceptor sites, the coverage factor th²(1 − th)(1 + r + r·th) of the desorption rate has the derivative th(2(1 + r) − 3th − 4r·th²) with respect to the chlorine coverage th at fixed r. -/
theorem deriv_coverage_factor_two_acceptors (r th : ℝ) (hr : 0 < r) (hth : 0 < th) :
    deriv (fun th ↦ th ^ 2 * (1 - th) * (1 + r + r * th)) th = th * (2 * (1 + r) - 3 * th - 4 * r * th ^ 2) := by
  have hder : HasDerivAt (fun th ↦ th ^ 2 * (1 - th) * (1 + r + r * th)) _ th :=
    (((hasDerivAt_id' _).fun_pow 2).fun_mul ((hasDerivAt_id' _).const_sub 1)).fun_mul (((hasDerivAt_id' _).const_mul r).const_add (1 + r))
  rw [hder.deriv]
  ring

end CoverageDependenceOfSiclDesorptionFrom
